import Mathlib

/-!
# Damped thermal grating: amplitude and sensitivity of the inferred phonon parameters

A semiconductor layer carries heat by phonons of one speed and one relaxation time, with an isotropic second angular moment of their distribution. A cosine temperature profile of period per starts with zero heat flux, and its amplitude performs a damped oscillation. In the first theorem, t is the time, w the angular frequency of the oscillation and gam its decay rate, equal to 1/(2 × relaxation time). In the others, tt is the time of the first minimum, and rr is minus the amplitude at that minimum divided by the initial amplitude. Further, yy = −ln rr, tauF = tt/(2 yy) is the relaxation time inferred from these readings, and vF = √3 per √(π² + yy²)/(2π tt) is the inferred phonon speed. The product vF tauF is the mean free path.
-/

open Real

namespace DampedThermalGratingAmplitudeAndSensitivity

/-- The time derivative of the grating amplitude divided by its initial value, exp(−gam t) (cos(w t) + (gam/w) sin(w t)), is −((w² + gam²)/w) exp(−gam t) sin(w t). -/
theorem deriv_normalized_grating_amplitude (gam w t : ℝ) (hgam : 0 < gam) (hw : 0 < w) (ht : 0 < t) :
    deriv (fun t ↦ exp ((-gam) * t) * (cos (w * t) + gam / w * sin (w * t))) t = (-(w ^ 2 + gam ^ 2)) / w * exp ((-gam) * t) * sin (w * t) := by
  have hder : HasDerivAt (fun t ↦ exp ((-gam) * t) * (cos (w * t) + gam / w * sin (w * t))) _ t :=
    ((hasDerivAt_id' _).const_mul (-gam)).exp.fun_mul (((hasDerivAt_id' _).const_mul w).cos.fun_add (((hasDerivAt_id' _).const_mul w).sin.const_mul (gam / w)))
  rw [hder.deriv]
  field_simp
  ring

/-- The logarithmic derivative of the inferred relaxation time with respect to ln rr, at fixed tt, is 1/yy. -/
theorem relaxation_time_log_sensitivity_to_amplitude_ratio (tt rr yy tauF : ℝ) (htt : 0 < tt) (hrr : 0 < rr) (hne : 2 * yy ≠ 0) (hne1 : tauF ≠ 0)
    (hne2 : 2 * (-log rr) ≠ 0) (hne3 : yy ≠ 0) (eyy : yy = -log rr)
    (etauF : tauF = tt / (2 * yy)) :
    rr * deriv (fun rr ↦ tt / (2 * (-log rr))) rr / tauF = 1 / yy := by
  subst etauF eyy
  have hder : HasDerivAt (fun rr ↦ tt / (2 * (-log rr))) _ rr :=
    (hasDerivAt_const _ tt).fun_div (((hasDerivAt_id' _).log (by positivity)).fun_neg.const_mul 2) hne2
  rw [hder.deriv]
  field_simp
  ring

/-- The logarithmic derivative of the inferred phonon speed with respect to ln rr, at fixed tt and per, is −yy/(π² + yy²). -/
theorem phonon_speed_log_sensitivity_to_amplitude_ratio (tt per rr yy vF : ℝ) (htt : 0 < tt) (hper : 0 < per) (hrr : 0 < rr) (hne : vF ≠ 0)
    (hne1 : π ^ 2 + yy ^ 2 ≠ 0) (eyy : yy = -log rr)
    (evF : vF = √3 * per * √(π ^ 2 + yy ^ 2) / (2 * π * tt)) :
    rr * deriv (fun rr ↦ √3 * per * √(π ^ 2 + (-log rr) ^ 2) / (2 * π * tt)) rr / vF = (-yy) / (π ^ 2 + yy ^ 2) := by
  subst evF eyy
  have hder : HasDerivAt (fun rr ↦ √3 * per * √(π ^ 2 + (-log rr) ^ 2) / (2 * π * tt)) _ rr :=
    ((((((hasDerivAt_id' _).log (by positivity)).fun_neg.fun_pow 2).const_add (π ^ 2)).sqrt (by positivity)).const_mul (√3 * per)).div_const (2 * π * tt)
  rw [hder.deriv]
  field_simp
  rw [Real.sq_sqrt (by positivity)]
  ring

/-- The logarithmic derivative of the inferred mean free path with respect to ln rr, at fixed tt and per, is π²/(yy (π² + yy²)). -/
theorem mean_free_path_log_sensitivity_to_amplitude_ratio (tt per rr yy tauF vF : ℝ) (htt : 0 < tt) (hper : 0 < per) (hrr : 0 < rr)
    (hne : 2 * yy ≠ 0) (hne1 : vF * tauF ≠ 0) (hne2 : 2 * (-log rr) ≠ 0)
    (hne3 : yy * (π ^ 2 + yy ^ 2) ≠ 0) (eyy : yy = -log rr) (etauF : tauF = tt / (2 * yy))
    (evF : vF = √3 * per * √(π ^ 2 + yy ^ 2) / (2 * π * tt)) :
    rr * deriv (fun rr ↦ √3 * per * √(π ^ 2 + (-log rr) ^ 2) / (2 * π * tt) * (tt / (2 * (-log rr)))) rr / (vF * tauF) = π ^ 2 / (yy * (π ^ 2 + yy ^ 2)) := by
  subst evF etauF eyy
  have hder : HasDerivAt (fun rr ↦ √3 * per * √(π ^ 2 + (-log rr) ^ 2) / (2 * π * tt) * (tt / (2 * (-log rr)))) _ rr :=
    (((((((hasDerivAt_id' _).log (by positivity)).fun_neg.fun_pow 2).const_add (π ^ 2)).sqrt (by positivity)).const_mul (√3 * per)).div_const (2 * π * tt)).fun_mul ((hasDerivAt_const _ tt).fun_div (((hasDerivAt_id' _).log (by positivity)).fun_neg.const_mul 2) hne2)
  rw [hder.deriv]
  field_simp
  rw [Real.sq_sqrt (by positivity)]
  ring

end DampedThermalGratingAmplitudeAndSensitivity
